import Mathlib

/-!
# Spin–orbit constant and t2g–eg mixing energy of Cr³⁺ in MgO

Cr³⁺ (d³) in MgO is modelled with full octahedral symmetry, pure d orbitals and a spherical Coulomb interaction. The ⁴A2 → ⁴T2 excitation energy then equals the t2g–eg splitting Δ, written d. Magnetic resonance at microwave frequency ν occurs at the field b, so the g factor is g = k/b, where k = hν/μB (h is Planck's constant, μB the Bohr magneton). The free-electron spin g factor is w, and y = w − g is the g shift. To first order in ζ/Δ, the shift is y = 8ζ/(3d), where ζ is the one-electron spin–orbit constant. The inferred value is therefore ζ = 3dy/8 = 3d(w − k/b)/8. To leading order in ζ/Δ, spin–orbit mixing with eg lowers the t2g quartet (Γ8) of a single d electron by 3ζ²/(2d). These relations are taken as premises, and d, b, k, w and y are positive.
-/

open Real

namespace SpinOrbitConstantAndTG

/-- With d, k and w held fixed, the derivative of the inferred spin–orbit constant ζ = 3d(w − k/b)/8 with respect to the resonance field b is 3dg/(8b), where g = k/b. -/
theorem deriv_spin_orbit_constant_wrt_resonance_field (d b k w : ℝ) (hd : 0 < d) (hb : 0 < b) (hk : 0 < k) (hw : 0 < w) :
    deriv (fun b ↦ 3 * d * (w - k / b) / 8) b = 3 * d * (k / b) / (8 * b) := by
  have hder : HasDerivAt (fun b ↦ 3 * d * (w - k / b) / 8) _ b :=
    ((((hasDerivAt_const _ k).fun_div (hasDerivAt_id' _) (by positivity)).const_sub w).const_mul (3 * d)).div_const 8
  rw [hder.deriv]
  ring

/-- Inserting ζ = 3dy/8 into the leading-order mixing energy 3ζ²/(2d) gives 27dy²/128, where d is the t2g–eg splitting and y is the g shift. -/
theorem leading_mixing_energy_in_terms_of_splitting_and_g_shift (d y : ℝ) (hd : 0 < d) (hy : 0 < y) :
    3 * (3 * d * y / 8) ^ 2 / (2 * d) = 27 * d * y ^ 2 / 128 := by
  field_simp
  ring

end SpinOrbitConstantAndTG
